import Mathlib

/-!
# Cycle purging with gauge readings mistaken for absolute pressures

A rigid, leak-free line of tungsten hexafluoride is purged at constant temperature by n equal cycles of nitrogen filling and evacuation. The gas is ideal and perfectly mixed; n is treated as continuous. Ls = ln R, where R is the target dilution factor. Ps is the ambient pressure, and evacuation reaches the gauge reading −bs, that is, the absolute pressure Ps − bs.

The true dilution per cycle is the ratio of the absolute pressures after filling and after evacuation. A faulty calculation uses the magnitudes of the gauge readings instead: it claims the factor qs = exp(Ls/n) per cycle for fills to the gauge reading qs·bs. These fills consume n·(exp(Ls/n) + 1) of nitrogen in units of bs·V/(Rg·T), with volume V, temperature T and molar gas constant Rg. Their true factor per cycle is (Ps + qs·bs)/(Ps − bs).
-/

open Real

namespace CyclePurgingWithGaugeReadingsMistaken

/-- For positive n and Ls, the scaled nitrogen consumption n·(exp(Ls/n) + 1) of the faulty gauge-pressure recipe has the derivative 1 − (Ls/n − 1)·exp(Ls/n) with respect to the number of cycles n. -/
theorem deriv_nitrogen_consumption_of_faulty_recipe (n Ls : ℝ) (hn : 0 < n) (hLs : 0 < Ls) :
    deriv (fun n ↦ n * (exp (Ls / n) + 1)) n = 1 - (Ls / n - 1) * exp (Ls / n) := by
  have hder : HasDerivAt (fun n ↦ n * (exp (Ls / n) + 1)) _ n :=
    (hasDerivAt_id' _).fun_mul (((hasDerivAt_const _ Ls).fun_div (hasDerivAt_id' _) (by positivity)).exp.add_const 1)
  rw [hder.deriv]
  field_simp
  ring

/-- For positive qs, Ps and bs with Ps ≠ bs, the true dilution factor per cycle, (Ps + qs·bs)/(Ps − bs), minus the claimed factor qs equals 2·qs·(bs − b*)/(Ps − bs), where b* = (Ps/2)·(1 − 1/qs). -/
theorem true_minus_claimed_dilution_factor (qs Ps bs : ℝ) (hqs : 0 < qs) (hPs : 0 < Ps) (hbs : 0 < bs) (hne : Ps - bs ≠ 0) :
    (Ps + qs * bs) / (Ps - bs) - qs = 2 * qs * (bs - Ps / 2 * (1 - 1 / qs)) / (Ps - bs) := by
  field_simp
  ring

end CyclePurgingWithGaugeReadingsMistaken
